import Mathlib

/-!
# Stiffness, free faces and permittivity of a piezoelectric plate

A linear, lossless piezoelectric plate of thickness d has electrodes on its free faces at z = ±d/2 and no free charge inside. One displacement component varies along z and couples to the electric field. With strain st and electric field ef, the stress is cs·st − es·ef and the electric displacement is es·st + ep·ef. Here cs is the stiffness at constant electric field, es the piezoelectric stress constant and ep the permittivity at constant strain. These quantities are taken as positive.

The stiffness at constant electric displacement is cst = cs + es²/ep, and hh = es/ep. The squared coupling factor is k2 = es²/(ep·cst). In the standing wave driven by the electrode charge, q is the wavenumber and Df > 0 the amplitude of the electric displacement, which is uniform across the plate.
-/

open Real

namespace StiffnessFreeFacesAndPermittivityOf

/-- The stress given by strain and electric field equals the stiffness at constant electric displacement times the strain, minus hh times the electric displacement. -/
theorem stress_from_strain_and_electric_displacement (cs es ep st ef cst hh : ℝ) (hcs : 0 < cs) (hes : 0 < es) (hep : 0 < ep) (hst : 0 < st)
    (hef : 0 < ef) (ecst : cst = cs + es ^ 2 / ep) (ehh : hh = es / ep) :
    cs * st - es * ef = cst * st - hh * (es * st + ep * ef) := by
  subst ehh ecst
  field_simp
  ring

/-- The stiffness at constant electric field is the stiffness at constant electric displacement times one minus the squared coupling factor. -/
theorem constant_field_stiffness_from_coupling_factor (cs es ep cst k2 : ℝ) (hcs : 0 < cs) (hes : 0 < es) (hep : 0 < ep)
    (ecst : cst = cs + es ^ 2 / ep) (ek2 : k2 = es ^ 2 / (ep * cst)) :
    cst * (1 - k2) = cs := by
  subst ek2 ecst
  field_simp
  ring

/-- For the displacement hh·Df·sin(qz)/(c·q·cos(qd/2)), with c = cs + es²/ep, c times the strain at the face z = d/2 equals hh·Df. This is the condition of zero stress at that face. -/
theorem standing_wave_meets_free_face_condition (cs es ep Df d q hh : ℝ) (hcs : 0 < cs) (hes : 0 < es) (hep : 0 < ep) (hDf : 0 < Df)
    (hd : 0 < d) (hq : 0 < q) (hne : (cs + es ^ 2 / ep) * q * cos (q * d / 2) ≠ 0)
    (ehh : hh = es / ep) :
    (cs + es ^ 2 / ep) * deriv (fun z ↦ es / ep * Df * sin (q * z) / ((cs + es ^ 2 / ep) * q * cos (q * d / 2))) (d / 2) = hh * Df := by
  subst ehh
  have hder : HasDerivAt (fun z ↦ es / ep * Df * sin (q * z) / ((cs + es ^ 2 / ep) * q * cos (q * d / 2))) _ (d / 2) :=
    (((hasDerivAt_id' _).const_mul q).sin.const_mul (es / ep * Df)).div_const ((cs + es ^ 2 / ep) * q * cos (q * d / 2))
  rw [hder.deriv]
  grind

/-- The static permittivity at zero stress, ep + es²/cs, equals the permittivity at constant strain divided by one minus the squared coupling factor. -/
theorem stress_free_permittivity_from_coupling_factor (cs es ep cst k2 : ℝ) (hcs : 0 < cs) (hes : 0 < es) (hep : 0 < ep) (hne : 1 - k2 ≠ 0)
    (ecst : cst = cs + es ^ 2 / ep) (ek2 : k2 = es ^ 2 / (ep * cst)) :
    ep + es ^ 2 / cs = ep / (1 - k2) := by
  subst ek2 ecst
  field_simp
  ring

end StiffnessFreeFacesAndPermittivityOf
